import Mathlib

/-!
# Inferring a phonon from the retarded Hubbard–Holstein interaction

Integrating out a Hubbard–Holstein phonon (energy ω₀, coupling λ) leaves the interaction U(iν) = V−2λ²ω₀/(ν²+ω₀²), with V the bare repulsion. In the phonon action at Matsubara frequency νₘ = 2πm/β, zs stands for ω₀−iνₘ, ls for λ, bs and bc for the amplitude bₘ and its conjugate, Np and Nm for the density components Nₘ and N₋ₘ. The theorems take all variables real.

The values u0, u1, u4 of U at ν₀, ν₁, ν₄ define p = u1−u0 (ps), q = u4−u0 (qs) and Δ = 16p−q (Ds). With r = (ω₀/ν₁)² (rr) and static attraction A = 2λ²/ω₀, the single-mode relation q/p = 16(1+r)/(16+r) and its inversion, r = 16(q−p)/Δ (rs) and A = 15pq/Δ, are taken as given. Each derivative in u0, u1 or u4 holds the other two fixed. For any mode of energy ωₖ, ss is s = (ωₖ/ν₁)².
-/

open Real

namespace InferringAPhononFromTheRetarded

/-- Completing the square in one Matsubara term of the phonon action, with z = zs and all quantities taken as positive reals: z(bₘ* + λN₋ₘ/z)(bₘ + λNₘ/z) − λ²N₋ₘNₘ/z equals z bₘ*bₘ + λ(bₘ*Nₘ + N₋ₘbₘ). -/
theorem phonon_action_complete_square (zs ls bs bc Np Nm : ℝ) (hzs : 0 < zs) (hls : 0 < ls) (hbs : 0 < bs) (hbc : 0 < bc)
    (hNp : 0 < Np) (hNm : 0 < Nm) :
    zs * (bc + ls * Nm / zs) * (bs + ls * Np / zs) - ls ^ 2 * Nm * Np / zs = zs * bc * bs + ls * (bc * Np + Nm * bs) := by
  field_simp
  ring

/-- For r > 0, the ratio of interaction differences q/p = 16(1 + r)/(16 + r) has derivative 15·16/(16 + r)² with respect to r. -/
theorem difference_ratio_deriv_r (rr : ℝ) (hrr : 0 < rr) :
    deriv (fun rr ↦ 16 * (1 + rr) / (16 + rr)) rr = 15 * 16 / (16 + rr) ^ 2 := by
  have hder : HasDerivAt (fun rr ↦ 16 * (1 + rr) / (16 + rr)) _ rr :=
    (((hasDerivAt_id' _).const_add 1).const_mul 16).fun_div ((hasDerivAt_id' _).const_add 16) (by positivity)
  rw [hder.deriv]
  ring

/-- For Δ ≠ 0, the derivative of the inferred static attraction A = 15pq/Δ with respect to u1 is a₁ = −(1 + r)²/15, where r = 16(q − p)/Δ. -/
theorem static_attraction_deriv_u1 (u0 u1 u4 ps qs Ds rs : ℝ) (hu0 : 0 < u0) (hu1 : 0 < u1) (hu4 : 0 < u4) (hne : Ds ≠ 0)
    (hne1 : 16 * (u1 - u0) - (u4 - u0) ≠ 0) (eps : ps = u1 - u0) (eqs : qs = u4 - u0)
    (eDs : Ds = 16 * ps - qs) (ers : rs = 16 * (qs - ps) / Ds) :
    deriv (fun u1 ↦ 15 * (u1 - u0) * (u4 - u0) / (16 * (u1 - u0) - (u4 - u0))) u1 = (-(1 + rs) ^ 2) / 15 := by
  subst ers eDs eqs eps
  have hder : HasDerivAt (fun u1 ↦ 15 * (u1 - u0) * (u4 - u0) / (16 * (u1 - u0) - (u4 - u0))) _ u1 :=
    ((((hasDerivAt_id' _).sub_const u0).const_mul 15).mul_const (u4 - u0)).fun_div ((((hasDerivAt_id' _).sub_const u0).const_mul 16).sub_const (u4 - u0)) hne1
  rw [hder.deriv]
  field_simp
  ring

/-- For Δ ≠ 0, the derivative of the inferred static attraction A = 15pq/Δ with respect to u4 is a₄ = (16 + r)²/(15·16), where r = 16(q − p)/Δ. -/
theorem static_attraction_deriv_u4 (u0 u1 u4 ps qs Ds rs : ℝ) (hu0 : 0 < u0) (hu1 : 0 < u1) (hu4 : 0 < u4) (hne : Ds ≠ 0)
    (hne1 : 16 * (u1 - u0) - (u4 - u0) ≠ 0) (eps : ps = u1 - u0) (eqs : qs = u4 - u0)
    (eDs : Ds = 16 * ps - qs) (ers : rs = 16 * (qs - ps) / Ds) :
    deriv (fun u4 ↦ 15 * (u1 - u0) * (u4 - u0) / (16 * (u1 - u0) - (u4 - u0))) u4 = (16 + rs) ^ 2 / (15 * 16) := by
  subst ers eDs eqs eps
  have hder : HasDerivAt (fun u4 ↦ 15 * (u1 - u0) * (u4 - u0) / (16 * (u1 - u0) - (u4 - u0))) _ u4 :=
    (((hasDerivAt_id' _).sub_const u0).const_mul (15 * (u1 - u0))).fun_div (((hasDerivAt_id' _).sub_const u0).const_sub (16 * (u1 - u0))) hne1
  rw [hder.deriv]
  grind

/-- For Δ ≠ 0 and q ≠ p, the quantity (∂r/∂u0)/(2r), which is the relative sensitivity of the inferred phonon energy ω₀ = ν₁√r to u0, equals 15(q − p)/[2(q − p)Δ]. -/
theorem phonon_energy_relative_sensitivity_u0 (u0 u1 u4 ps qs Ds rs : ℝ) (hu0 : 0 < u0) (hu1 : 0 < u1) (hu4 : 0 < u4) (hne : Ds ≠ 0)
    (hne1 : 2 * rs ≠ 0) (hne2 : 16 * (u1 - u0) - (u4 - u0) ≠ 0)
    (hne3 : 2 * (qs - ps) * Ds ≠ 0) (eps : ps = u1 - u0) (eqs : qs = u4 - u0)
    (eDs : Ds = 16 * ps - qs) (ers : rs = 16 * (qs - ps) / Ds) :
    deriv (fun u0 ↦ 16 * (u4 - u0 - (u1 - u0)) / (16 * (u1 - u0) - (u4 - u0))) u0 / (2 * rs) = 15 * (qs - ps) / (2 * (qs - ps) * Ds) := by
  subst ers eDs eqs eps
  have hder : HasDerivAt (fun u0 ↦ 16 * (u4 - u0 - (u1 - u0)) / (16 * (u1 - u0) - (u4 - u0))) _ u0 :=
    ((((hasDerivAt_id' _).const_sub u4).fun_sub ((hasDerivAt_id' _).const_sub u1)).const_mul 16).fun_div ((((hasDerivAt_id' _).const_sub u1).const_mul 16).fun_sub ((hasDerivAt_id' _).const_sub u4)) hne2
  rw [hder.deriv]
  field_simp
  ring

/-- For Δ ≠ 0 and q ≠ p, the relative sensitivity (∂r/∂u1)/(2r) of the inferred phonon energy to u1 equals −15q/[2(q − p)Δ]. -/
theorem phonon_energy_relative_sensitivity_u1 (u0 u1 u4 ps qs Ds rs : ℝ) (hu0 : 0 < u0) (hu1 : 0 < u1) (hu4 : 0 < u4) (hne : Ds ≠ 0)
    (hne1 : 2 * rs ≠ 0) (hne2 : 16 * (u1 - u0) - (u4 - u0) ≠ 0)
    (hne3 : 2 * (qs - ps) * Ds ≠ 0) (eps : ps = u1 - u0) (eqs : qs = u4 - u0)
    (eDs : Ds = 16 * ps - qs) (ers : rs = 16 * (qs - ps) / Ds) :
    deriv (fun u1 ↦ 16 * (u4 - u0 - (u1 - u0)) / (16 * (u1 - u0) - (u4 - u0))) u1 / (2 * rs) = (-15) * qs / (2 * (qs - ps) * Ds) := by
  subst ers eDs eqs eps
  have hder : HasDerivAt (fun u1 ↦ 16 * (u4 - u0 - (u1 - u0)) / (16 * (u1 - u0) - (u4 - u0))) _ u1 :=
    ((((hasDerivAt_id' _).sub_const u0).const_sub (u4 - u0)).const_mul 16).fun_div ((((hasDerivAt_id' _).sub_const u0).const_mul 16).sub_const (u4 - u0)) hne2
  rw [hder.deriv]
  field_simp
  ring

/-- For Δ ≠ 0 and q ≠ p, the relative sensitivity (∂r/∂u4)/(2r) of the inferred phonon energy to u4 equals 15p/[2(q − p)Δ]. -/
theorem phonon_energy_relative_sensitivity_u4 (u0 u1 u4 ps qs Ds rs : ℝ) (hu0 : 0 < u0) (hu1 : 0 < u1) (hu4 : 0 < u4) (hne : Ds ≠ 0)
    (hne1 : 2 * rs ≠ 0) (hne2 : 16 * (u1 - u0) - (u4 - u0) ≠ 0)
    (hne3 : 2 * (qs - ps) * Ds ≠ 0) (eps : ps = u1 - u0) (eqs : qs = u4 - u0)
    (eDs : Ds = 16 * ps - qs) (ers : rs = 16 * (qs - ps) / Ds) :
    deriv (fun u4 ↦ 16 * (u4 - u0 - (u1 - u0)) / (16 * (u1 - u0) - (u4 - u0))) u4 / (2 * rs) = 15 * ps / (2 * (qs - ps) * Ds) := by
  subst ers eDs eqs eps
  have hder : HasDerivAt (fun u4 ↦ 16 * (u4 - u0 - (u1 - u0)) / (16 * (u1 - u0) - (u4 - u0))) _ u4 :=
    ((((hasDerivAt_id' _).sub_const u0).sub_const (u1 - u0)).const_mul 16).fun_div (((hasDerivAt_id' _).sub_const u0).const_sub (16 * (u1 - u0))) hne2
  rw [hder.deriv]
  field_simp
  ring

/-- For positive r and s, with a₁ = −(1 + r)²/15 and a₄ = (16 + r)²/(15·16), the combination 1 − a₁/(1 + s) − 16a₄/(16 + s) equals (s − r)²/[(1 + s)(16 + s)]. -/
theorem hidden_mode_weight_partial_fractions (ss rr : ℝ) (hss : 0 < ss) (hrr : 0 < rr) :
    1 + (1 + rr) ^ 2 / (15 * (1 + ss)) - 16 * (16 + rr) ^ 2 / (15 * 16 * (16 + ss)) = (ss - rr) ^ 2 / ((1 + ss) * (16 + ss)) := by
  field_simp
  ring

end InferringAPhononFromTheRetarded
